import Mathlib

/-!
# Uniform electron gas: Fermi-sphere overlap and density of states

The uniform electron gas at zero temperature fills all plane waves with wavevector below k_F, for both spins, so its density is n = k_F³/(3π²). Its exchange energy with the Yukawa interaction e² exp(−λr)/r involves the common volume of two Fermi spheres whose centres are a distance q apart. With x = q/(2k_F), this volume is the fraction f(x) = 1 − 3x/2 + x³/2 of one sphere for x ≤ 1, and zero beyond.

In the Thomas–Fermi model the screening wavevector obeys λ² = 4πe² dn/dE_F. The symbol w is the Fermi energy E_F in units with ħ = m = 1, where m is the electron mass. Thus k_F = √(2w) and n = (√(2w))³/(3π²), and the derivative with respect to w is dn/dE_F.
-/

open Real

namespace UniformElectronGasFermiSphereOverlap

/-- For x > 0, the overlap polynomial f(x) = 1 − 3x/2 + x³/2 equals (1 − x)²(2 + x)/2. -/
theorem fermi_sphere_overlap_polynomial_factorization (x : ℝ) (hx : 0 < x) :
    (1 - x) ^ 2 * (2 + x) / 2 = 1 - 3 * x / 2 + x ^ 3 / 2 := by
  ring

/-- For Fermi energy w > 0, the derivative of the density n = (√(2w))³/(3π²) with respect to w is √(2w)/π². That is, dn/dE_F = k_F/π² in units with ħ = m = 1. -/
theorem deriv_density_wrt_fermi_energy (w : ℝ) (hw : 0 < w) :
    deriv (fun w ↦ (√(2 * w)) ^ 3 / (3 * π ^ 2)) w = √(2 * w) / π ^ 2 := by
  have hder : HasDerivAt (fun w ↦ (√(2 * w)) ^ 3 / (3 * π ^ 2)) _ w :=
    ((((hasDerivAt_id' _).const_mul 2).sqrt (by positivity)).fun_pow 3).div_const (3 * π ^ 2)
  rw [hder.deriv]
  field_simp
  ring

end UniformElectronGasFermiSphereOverlap
